import Mathlib

/-!
# Accessible pores in a Bethe network

A vapour deposit plugs the pores of a film at random. The pores form an infinite tree without loops, in which z pores meet at every junction; z is 6 in the first two theorems and 3 in the last. Each pore is open with probability p, independently of the others. Q is the probability that a neighbouring pore fails to supply a given pore with vapour, because it is plugged or because it is open but has no onward route to the vapour. It obeys Q = 1 − p + p·Q^(z−1). For z = 6, S is the sum 1 + Q + Q² + Q³ + Q⁴, and p = 1/S wherever Q < 1. X is the accessible fraction for z = 6, the probability that a pore is open and joined to the vapour by open pores: X = p·(1 − Q¹⁰).
-/

open Real

namespace AccessiblePoresInABetheNetwork

/-- For six pores per junction, the difference between the two sides of the equation for the failure probability Q is the product of 1 − Q and p·S − 1. -/
theorem branch_equation_factorization (p Q S : ℝ) (hp : 0 < p) (hQ : 0 < Q) (eS : S = 1 + Q + Q ^ 2 + Q ^ 3 + Q ^ 4) :
    Q - 1 + p - p * Q ^ 5 = (1 - Q) * (p * S - 1) := by
  subst eS
  ring

/-- With the open probability p equal to 1/S, the accessible fraction p·(1 − Q¹⁰) takes the form (1 − Q)·(1 + Q⁵). -/
theorem accessible_fraction_closed_form (Q S X : ℝ) (hQ : 0 < Q) (eS : S = 1 + Q + Q ^ 2 + Q ^ 3 + Q ^ 4)
    (eX : X = (1 - Q) * (1 + Q ^ 5)) :
    (1 - Q ^ 10) / S = X := by
  subst eX eS
  field_simp
  ring

/-- For three pores per junction, the value Q = (1 − p)/p satisfies the equation for the failure probability, Q = 1 − p + p·Q². -/
theorem three_pore_junction_root (p : ℝ) (hp : 0 < p) :
    (1 - p) / p = 1 - p + p * ((1 - p) / p) ^ 2 := by
  field_simp
  ring

end AccessiblePoresInABetheNetwork
